import Mathlib

/-!
# Casimir pressure and lateral force between corrugated mirrors

Two bodies attract across vacuum at zero temperature; ħc = 1, and energies and forces are per area. Flat plates are a distance d apart. Perfect mirrors with mean separation aa carry sinusoidal corrugations with amplitudes A1, A2, period lam and lateral shift bb (crests face crests at zero shift). Their energy is taken to second order in the amplitudes, for lam ≫ aa; Flead is the resulting lateral force.

Scattering from a corrugation of wave number k changes the wave-vector component across the grooves from q to q+k. Here p² = k_y² + ξ²/c², with k_y the component along the grooves and ξ the imaginary frequency; kz and kp are the normal decay constants for q and q+k.

In the Lifshitz formula for flat plates, k instead denotes the normal decay constant, rr one polarisation's squared reflection coefficient, and ytest the round-trip factor.
-/

open Real

namespace CasimirPressureAndLateralForceBetween

/-- Minus the derivative of the flat-mirror energy −π²/(720 d³) with respect to the distance d is the pressure −π²/(240 d⁴). -/
theorem flat_plate_pressure_from_energy (d : ℝ) (hd : 0 < d) :
    -deriv (fun d ↦ (-π ^ 2) / (720 * d ^ 3)) d = (-π ^ 2) / (240 * d ^ 4) := by
  have hder : HasDerivAt (fun d ↦ (-π ^ 2) / (720 * d ^ 3)) _ d :=
    (hasDerivAt_const _ (-π ^ 2)).fun_div (((hasDerivAt_id' _).fun_pow 3).const_mul 720) (by positivity)
  rw [hder.deriv]
  field_simp
  ring

/-- For the lateral force −π³ A1 A2 sin(2π bb/lam)/(60 lam aa⁵), the restoring stiffness at bb = 0, that is, minus the derivative of the force with respect to bb, is π⁴ A1 A2/(30 lam² aa⁵). -/
theorem lateral_stiffness_at_zero_shift (lam aa A1 A2 : ℝ) (hlam : 0 < lam) (haa : 0 < aa) (hA1 : 0 < A1) (hA2 : 0 < A2) :
    -deriv (fun bb ↦ (-π ^ 3) * A1 * A2 * sin (2 * π * bb / lam) / (60 * lam * aa ^ 5)) 0 = π ^ 4 * A1 * A2 / (30 * lam ^ 2 * aa ^ 5) := by
  have hder : HasDerivAt (fun bb ↦ (-π ^ 3) * A1 * A2 * sin (2 * π * bb / lam) / (60 * lam * aa ^ 5)) _ 0 :=
    ((((hasDerivAt_id' _).const_mul (2 * π)).div_const lam).sin.const_mul ((-π ^ 3) * A1 * A2)).div_const (60 * lam * aa ^ 5)
  rw [hder.deriv]
  simp
  ring

/-- For positive p, q and k, with kz = √(p² + q²) and kp = √(p² + (q + k)²), the Dirichlet weight kz·kp and the Neumann weight (p² + q(q + k))²/(kz·kp) add up to 2 kz·kp − p²k²/(kz·kp). -/
theorem dirichlet_plus_neumann_scattering_weight (p q k kp kz : ℝ) (hp : 0 < p) (hq : 0 < q) (hk : 0 < k)
    (ekp : kp = √(p ^ 2 + (q + k) ^ 2)) (ekz : kz = √(p ^ 2 + q ^ 2)) :
    kz * kp + (p ^ 2 + q * (q + k)) ^ 2 / (kz * kp) = 2 * kz * kp - p ^ 2 * k ^ 2 / (kz * kp) := by
  subst ekz ekp
  grind

/-- Minus the derivative of the shift-dependent energy −π² A1 A2 cos(2π bb/lam)/(120 aa⁵) with respect to bb is the lateral force Flead = −π³ A1 A2 sin(2π bb/lam)/(60 lam aa⁵). -/
theorem lateral_force_from_shift_dependent_energy (lam bb aa A1 A2 Flead : ℝ) (hlam : 0 < lam) (haa : 0 < aa) (hA1 : 0 < A1) (hA2 : 0 < A2)
    (eFlead : Flead = (-π ^ 3) * A1 * A2 * sin (2 * π * bb / lam) / (60 * lam * aa ^ 5)) :
    -deriv (fun bb ↦ (-π ^ 2) / (120 * aa ^ 5) * A1 * A2 * cos (2 * π * bb / lam)) bb = Flead := by
  subst eFlead
  have hder : HasDerivAt (fun bb ↦ (-π ^ 2) / (120 * aa ^ 5) * A1 * A2 * cos (2 * π * bb / lam)) _ bb :=
    (((hasDerivAt_id' _).const_mul (2 * π)).div_const lam).cos.const_mul ((-π ^ 2) / (120 * aa ^ 5) * A1 * A2)
  rw [hder.deriv]
  ring

/-- At fixed positive k and rr, the derivative of the Lifshitz term ln(1 − rr·exp(−2kd)) with respect to the distance d is 2k·ytest/(1 − ytest), where ytest = rr·exp(−2kd) ≠ 1. -/
theorem lifshitz_logarithm_distance_derivative (d k rr ytest : ℝ) (hd : 0 < d) (hk : 0 < k) (hrr : 0 < rr) (hne : 1 - ytest ≠ 0)
    (eytest : ytest = rr * exp ((-2) * k * d)) :
    deriv (fun d ↦ log (1 - rr * exp ((-2) * k * d))) d = 2 * k * ytest / (1 - ytest) := by
  subst eytest
  have hder : HasDerivAt (fun d ↦ log (1 - rr * exp ((-2) * k * d))) _ d :=
    ((((hasDerivAt_id' _).const_mul ((-2) * k)).exp.const_mul rr).const_sub 1).log (by positivity)
  rw [hder.deriv]
  ring

end CasimirPressureAndLateralForceBetween
